import Mathlib

/-!
# Matching the local slope of oxide lifetime models at the stress field

The gate oxide of a silicon power MOSFET is stressed at a uniform, constant electric field. In the E model, the logarithm of its lifetime falls linearly with field, with slope magnitude k. In the 1/E model, the lifetime is a prefactor times the exponential of a coefficient divided by the field. The prefactor is either constant or proportional to the field to the power −m.

Here x is the field as a variable, s > 0 is the stress field, and k > 0 is the local slope of the E model, which is minus the derivative of the natural logarithm of the lifetime with respect to the field. The number m > 0 sets the power in the prefactor. The differentiated functions are the logarithm of the lifetime without its field-independent additive constant.
-/

open Real

namespace MatchingTheLocalSlopeOfOxide

/-- With a constant prefactor and the coefficient k·s² in the exponent, the 1/E model has the local slope k at the stress field s. -/
theorem slope_at_stress_field_with_constant_prefactor (s k : ℝ) (hs : 0 < s) (hk : 0 < k) :
    -deriv (fun x ↦ k * s ^ 2 / x) s = k := by
  have hder : HasDerivAt (fun x ↦ k * s ^ 2 / x) _ s :=
    (hasDerivAt_const _ (k * s ^ 2)).fun_div (hasDerivAt_id' _) (by positivity)
  rw [hder.deriv]
  field_simp
  ring

/-- With a prefactor proportional to the field to the power −m and the coefficient k·s² − m·s in the exponent, the lifetime model has the local slope k at the stress field s. -/
theorem slope_at_stress_field_with_power_law_prefactor (s k m : ℝ) (hs : 0 < s) (hk : 0 < k) (hm : 0 < m) :
    -deriv (fun x ↦ (k * s ^ 2 - m * s) / x - m * log (x / s)) s = k := by
  have hder : HasDerivAt (fun x ↦ (k * s ^ 2 - m * s) / x - m * log (x / s)) _ s :=
    ((hasDerivAt_const _ (k * s ^ 2 - m * s)).fun_div (hasDerivAt_id' _) (by positivity)).fun_sub ((((hasDerivAt_id' _).div_const s).log (by positivity)).const_mul m)
  rw [hder.deriv]
  field_simp
  ring

end MatchingTheLocalSlopeOfOxide
